import Mathlib

/-!
# The Temkin identity for steady reaction sequences and equilibrium at a semiconductor defect

A reaction proceeds through reversible elementary steps along a single route in a steady state. Step i has the reverse rate bᵢ and the forward rate aᵢ (four steps) or fᵢ (three steps). Its stoichiometric number sᵢ counts its net occurrences per overall reaction. The net rate v of the overall reaction is taken as positive, and fᵢ = bᵢ + sᵢv. The overall forward rate is defined as f1·f2·f3/D3, with D3 = s1·f2·f3 + b1·s2·f3 + b1·b2·s3.

The last two theorems concern defects with one level in a nondegenerate semiconductor at equilibrium. Here y = (E_F − E_i)/k_BT and z = (E_t − E_i)/k_BT, with Fermi level E_F, intrinsic level E_i and effective defect level E_t. The electron and hole densities, divided by the intrinsic density, are exp(y) and exp(−y), and f0 is the occupied fraction of the defects.
-/

open Real

namespace TheTemkinIdentityForSteadyReaction

/-- For four steps, multiply the net rate of each step by the reverse rates of all earlier steps and the forward rates of all later ones. The sum of these terms is the product of all forward rates minus the product of all reverse rates. -/
theorem four_step_telescoping_sum (a1 a2 a3 a4 b1 b2 b3 b4 : ℝ) (ha1 : 0 < a1) (ha2 : 0 < a2) (ha3 : 0 < a3) (ha4 : 0 < a4)
    (hb1 : 0 < b1) (hb2 : 0 < b2) (hb3 : 0 < b3) (hb4 : 0 < b4) :
    (a1 - b1) * a2 * a3 * a4 + b1 * (a2 - b2) * a3 * a4 + b1 * b2 * (a3 - b3) * a4 + b1 * b2 * b3 * (a4 - b4) = a1 * a2 * a3 * a4 - b1 * b2 * b3 * b4 := by
  ring

/-- For three steps with arbitrary positive stoichiometric numbers, the net overall rate times D3 equals the product of the forward rates minus the product of the reverse rates. -/
theorem temkin_identity_three_steps (b1 b2 b3 s1 s2 s3 v f2 f3 D3 f1 : ℝ) (hb1 : 0 < b1) (hb2 : 0 < b2) (hb3 : 0 < b3)
    (hs1 : 0 < s1) (hs2 : 0 < s2) (hs3 : 0 < s3) (hv : 0 < v) (ef2 : f2 = b2 + s2 * v)
    (ef3 : f3 = b3 + s3 * v) (eD3 : D3 = s1 * f2 * f3 + b1 * s2 * f3 + b1 * b2 * s3)
    (ef1 : f1 = b1 + s1 * v) :
    v * D3 = f1 * f2 * f3 - b1 * b2 * b3 := by
  subst ef1 eD3 ef3 ef2
  ring

/-- D3 keeps its value when the three steps are taken in the order 3, 1, 2 instead of 1, 2, 3. -/
theorem temkin_denominator_cyclic_renumbering (b1 b2 b3 s1 s2 s3 v f2 f3 D3 f1 : ℝ) (hb1 : 0 < b1) (hb2 : 0 < b2) (hb3 : 0 < b3)
    (hs1 : 0 < s1) (hs2 : 0 < s2) (hs3 : 0 < s3) (hv : 0 < v) (ef2 : f2 = b2 + s2 * v)
    (ef3 : f3 = b3 + s3 * v) (eD3 : D3 = s1 * f2 * f3 + b1 * s2 * f3 + b1 * b2 * s3)
    (ef1 : f1 = b1 + s1 * v) :
    s3 * f1 * f2 + b3 * s1 * f2 + b3 * b1 * s2 = D3 := by
  subst ef1 eD3 ef3 ef2
  ring

/-- The reciprocal of the overall forward rate is a sum of one term per step. Each term is the stoichiometric number of the step divided by its forward rate, times the ratios of reverse to forward rate of all earlier steps. -/
theorem reciprocal_forward_rate_as_sum_over_steps (b1 b2 b3 s1 s2 s3 v f2 f3 D3 f1 : ℝ) (hb1 : 0 < b1) (hb2 : 0 < b2) (hb3 : 0 < b3)
    (hs1 : 0 < s1) (hs2 : 0 < s2) (hs3 : 0 < s3) (hv : 0 < v) (ef2 : f2 = b2 + s2 * v)
    (ef3 : f3 = b3 + s3 * v) (eD3 : D3 = s1 * f2 * f3 + b1 * s2 * f3 + b1 * b2 * s3)
    (ef1 : f1 = b1 + s1 * v) :
    D3 / (f1 * f2 * f3) = s1 / f1 + s2 / f2 * b1 / f1 + s3 / f3 * b1 * b2 / (f1 * f2) := by
  subst ef1 eD3 ef3 ef2
  field_simp

/-- Let the stoichiometric numbers of two steps be 1 and 2. The net overall rate, times the sum of the forward rate of step 2 and twice the reverse rate of step 1, equals the product of the forward rates minus the product of the reverse rates. -/
theorem temkin_identity_two_steps_second_step_twice (b1 b2 v : ℝ) (hb1 : 0 < b1) (hb2 : 0 < b2) (hv : 0 < v) :
    v * (b2 + 2 * v + 2 * b1) = (b1 + v) * (b2 + 2 * v) - b1 * b2 := by
  ring

/-- At equilibrium, the electron density in units of the intrinsic density, times the ratio of empty to occupied defects, equals exp((E_t − E_i)/k_BT). -/
theorem electron_density_times_empty_to_occupied_ratio (y z f0 : ℝ) (ef0 : f0 = 1 / (1 + exp (z - y))) :
    exp y * (1 - f0) / f0 = exp z := by
  subst ef0
  simp only [Real.exp_add, Real.exp_sub, Real.exp_neg]
  field_simp
  ring

/-- At equilibrium, the hole density in units of the intrinsic density, times the ratio of occupied to empty defects, equals exp(−(E_t − E_i)/k_BT). -/
theorem hole_density_times_occupied_to_empty_ratio (y z f0 : ℝ) (hne : 1 - f0 ≠ 0) (ef0 : f0 = 1 / (1 + exp (z - y))) :
    exp (-y) * f0 / (1 - f0) = exp (-z) := by
  subst ef0
  simp only [Real.exp_add, Real.exp_sub, Real.exp_neg]
  field_simp
  ring

end TheTemkinIdentityForSteadyReaction
